import Mathlib

/-!
# Precursor-mediated sticking: temperature dependence and inversion of three readings

O₂ strikes clean Pt(111). In the model, a temperature-independent fraction am is trapped in a precursor state, then dissociates (subscript a) or desorbs (subscript d) by first-order Arrhenius steps with constant prefactors ν and activation energies E. The initial sticking probability at surface temperature Tm is taken as s₀ = am/(1 + rm·exp(−Dm/Tm)), where rm = ν_d/ν_a and Dm = (E_d − E_a)/k_B. The variable x is 1/Tm. A trapped molecule desorbs with probability p = 1 − s₀/am.

Sticking is read at three temperatures with 1/T₁ − 1/T₂ = 1/T₂ − 1/T₃ = 1/Θ. The reciprocals of these readings are z1, z2, z3. Their model values are Am + wm, Am + wm·qm and Am + wm·qm², where Am = 1/am, wm = (rm/am)·exp(−Dm/T₁) and qm = exp(Dm/Θ).
-/

open Real

namespace PrecursorMediatedStickingTemperatureDependenceAnd

/-- The derivative of ln s₀ with respect to the surface temperature Tm is −p·Dm/Tm², where p is the probability that a trapped molecule desorbs. -/
theorem deriv_log_sticking_wrt_temperature (am rm Tm Dm : ℝ) (ham : 0 < am) (hrm : 0 < rm) (hTm : 0 < Tm) :
    deriv (fun Tm ↦ log (am / (1 + rm * exp ((-Dm) / Tm)))) Tm = (-(1 - 1 / (1 + rm * exp ((-Dm) / Tm)))) * Dm / Tm ^ 2 := by
  have hder : HasDerivAt (fun Tm ↦ log (am / (1 + rm * exp ((-Dm) / Tm)))) _ Tm :=
    ((hasDerivAt_const _ am).fun_div ((((hasDerivAt_const _ (-Dm)).fun_div (hasDerivAt_id' _) (by positivity)).exp.const_mul rm).const_add 1) (by positivity)).log (by positivity)
  rw [hder.deriv]
  field_simp
  ring

/-- The slope of ln s₀ against the reciprocal temperature x is p·Dm, the desorption probability times the activation energy difference divided by k_B. -/
theorem arrhenius_slope_of_sticking (am rm x Dm : ℝ) (ham : 0 < am) (hrm : 0 < rm) (hx : 0 < x) :
    deriv (fun x ↦ log (am / (1 + rm * exp ((-Dm) * x)))) x = (1 - 1 / (1 + rm * exp ((-Dm) * x))) * Dm := by
  have hder : HasDerivAt (fun x ↦ log (am / (1 + rm * exp ((-Dm) * x)))) _ x :=
    ((hasDerivAt_const _ am).fun_div ((((hasDerivAt_id' _).const_mul (-Dm)).exp.const_mul rm).const_add 1) (by positivity)).log (by positivity)
  rw [hder.deriv]
  field_simp
  ring

/-- For the model values of the three reciprocal sticking probabilities, the ratio of successive differences (z3 − z2)/(z2 − z1) equals qm, provided z2 ≠ z1. -/
theorem ratio_of_reciprocal_sticking_differences (Am wm qm : ℝ) (hAm : 0 < Am) (hwm : 0 < wm) (hqm : 0 < qm)
    (hne : Am + wm * qm - (Am + wm) ≠ 0) :
    (Am + wm * qm ^ 2 - (Am + wm * qm)) / (Am + wm * qm - (Am + wm)) = qm := by
  field_simp
  ring

/-- For the model values of the three reciprocal sticking probabilities, (z1·z3 − z2²)/(z1 − 2·z2 + z3) equals the reciprocal trapping probability Am, provided the denominator is nonzero. -/
theorem reciprocal_trapping_from_three_readings (Am wm qm : ℝ) (hAm : 0 < Am) (hwm : 0 < wm) (hqm : 0 < qm)
    (hne : Am + wm - 2 * (Am + wm * qm) + (Am + wm * qm ^ 2) ≠ 0) :
    ((Am + wm) * (Am + wm * qm ^ 2) - (Am + wm * qm) ^ 2) / (Am + wm - 2 * (Am + wm * qm) + (Am + wm * qm ^ 2)) = Am := by
  grind

/-- The inferred reciprocal trapping probability (z1·z3 − z2²)/(z1 − 2·z2 + z3) has partial derivative (z3 − z2)²/(z1 − 2·z2 + z3)² with respect to z1, where the denominator is nonzero. -/
theorem deriv_reciprocal_trapping_wrt_first_reciprocal_reading (z1 z2 z3 : ℝ) (hz1 : 0 < z1) (hz2 : 0 < z2) (hz3 : 0 < z3) (hne : z1 - 2 * z2 + z3 ≠ 0)
    (hne1 : (z1 - 2 * z2 + z3) ^ 2 ≠ 0) :
    deriv (fun z1 ↦ (z1 * z3 - z2 ^ 2) / (z1 - 2 * z2 + z3)) z1 = (z3 - z2) ^ 2 / (z1 - 2 * z2 + z3) ^ 2 := by
  have hder : HasDerivAt (fun z1 ↦ (z1 * z3 - z2 ^ 2) / (z1 - 2 * z2 + z3)) _ z1 :=
    (((hasDerivAt_id' _).mul_const z3).sub_const (z2 ^ 2)).fun_div (((hasDerivAt_id' _).sub_const (2 * z2)).add_const z3) hne
  rw [hder.deriv]
  ring

/-- The inferred reciprocal trapping probability has partial derivative −2(z2 − z1)(z3 − z2)/(z1 − 2·z2 + z3)² with respect to z2, where the denominator is nonzero. -/
theorem deriv_reciprocal_trapping_wrt_second_reciprocal_reading (z1 z2 z3 : ℝ) (hz1 : 0 < z1) (hz2 : 0 < z2) (hz3 : 0 < z3) (hne : z1 - 2 * z2 + z3 ≠ 0)
    (hne1 : (z1 - 2 * z2 + z3) ^ 2 ≠ 0) :
    deriv (fun z2 ↦ (z1 * z3 - z2 ^ 2) / (z1 - 2 * z2 + z3)) z2 = (-2) * (z2 - z1) * (z3 - z2) / (z1 - 2 * z2 + z3) ^ 2 := by
  have hder : HasDerivAt (fun z2 ↦ (z1 * z3 - z2 ^ 2) / (z1 - 2 * z2 + z3)) _ z2 :=
    (((hasDerivAt_id' _).fun_pow 2).const_sub (z1 * z3)).fun_div ((((hasDerivAt_id' _).const_mul 2).const_sub z1).add_const z3) hne
  rw [hder.deriv]
  ring

/-- The inferred reciprocal trapping probability has partial derivative (z2 − z1)²/(z1 − 2·z2 + z3)² with respect to z3, where the denominator is nonzero. -/
theorem deriv_reciprocal_trapping_wrt_third_reciprocal_reading (z1 z2 z3 : ℝ) (hz1 : 0 < z1) (hz2 : 0 < z2) (hz3 : 0 < z3) (hne : z1 - 2 * z2 + z3 ≠ 0)
    (hne1 : (z1 - 2 * z2 + z3) ^ 2 ≠ 0) :
    deriv (fun z3 ↦ (z1 * z3 - z2 ^ 2) / (z1 - 2 * z2 + z3)) z3 = (z2 - z1) ^ 2 / (z1 - 2 * z2 + z3) ^ 2 := by
  have hder : HasDerivAt (fun z3 ↦ (z1 * z3 - z2 ^ 2) / (z1 - 2 * z2 + z3)) _ z3 :=
    (((hasDerivAt_id' _).const_mul z1).sub_const (z2 ^ 2)).fun_div ((hasDerivAt_id' _).const_add (z1 - 2 * z2)) hne
  rw [hder.deriv]
  ring

end PrecursorMediatedStickingTemperatureDependenceAnd
